import Mathlib

/-!
# The Cooper–Zare asymmetry parameter in photoelectron angular distributions

Linearly polarised light ejects a nonrelativistic electron, in first-order dipole approximation, from a subshell of orbital angular momentum l. The potential is real, central and spin-independent; the orbitals are populated equally and incoherently. At angle θ to the polarisation, the intensity I satisfies 4πI = bzero·[1+βP₂(cosθ)] = Spar·cos²θ + Sperp·sin²θ, with P₂ the Legendre polynomial. bCZ is the Cooper–Zare expression for the asymmetry parameter β.

Rp and Rm are the real radial dipole integrals for the outgoing waves l+1 and l−1, Dl is their phase difference δ₊−δ₋, X = Rp·Rm·cos(Dl), and x = Rp/Rm. The rank-2 multipole coefficients gpp, gmm and gpm multiply Rp², Rm² and −2X, respectively, in (2l+1) times the P₂ coefficient of 4πI. The expressions for these coefficients and for bzero, Spar and Sperp enter as hypotheses.
-/

open Real

namespace TheCooperZareAsymmetryParameterIn

/-- For positive l, Rp and Rm, and with the given rank-2 coefficients, the P₂ coefficient (gpp·Rp² + gmm·Rm² − 2·gpm·X)/(2l+1) divided by the isotropic coefficient bzero equals the Cooper–Zare expression bCZ. -/
theorem multipole_ratio_eq_cooper_zare (l Rp Rm Dl X bCZ bzero gmm gpm gpp : ℝ) (hl : 0 < l) (hRp : 0 < Rp) (hRm : 0 < Rm)
    (eX : X = Rp * Rm * cos Dl)
    (ebCZ : bCZ = (l * (l - 1) * Rm ^ 2 + (l + 1) * (l + 2) * Rp ^ 2 - 6 * l * (l + 1) * X) / ((2 * l + 1) * (l * Rm ^ 2 + (l + 1) * Rp ^ 2)))
    (ebzero : bzero = (l * Rm ^ 2 + (l + 1) * Rp ^ 2) / (3 * (2 * l + 1)))
    (egmm : gmm = l * (l - 1) / (3 * (2 * l + 1))) (egpm : gpm = l * (l + 1) / (2 * l + 1))
    (egpp : gpp = (l + 1) * (l + 2) / (3 * (2 * l + 1))) :
    (gpp * Rp ^ 2 + gmm * Rm ^ 2 - 2 * gpm * X) / ((2 * l + 1) * bzero) = bCZ := by
  subst egpp egpm egmm ebzero ebCZ eX
  field_simp
  ring

/-- For positive l, Rp and Rm, and with the given expressions for Spar and Sperp, the weighted average (Spar + 2·Sperp)/3 equals bzero = [l·Rm² + (l+1)·Rp²]/[3(2l+1)], which contains no interference term. -/
theorem parallel_perpendicular_average_eq_isotropic_coefficient (l Rp Rm Dl X Spar Sperp bzero : ℝ) (hl : 0 < l) (hRp : 0 < Rp) (hRm : 0 < Rm)
    (eX : X = Rp * Rm * cos Dl)
    (eSpar : Spar = ((l + 1) ^ 2 * Rp ^ 2 + l ^ 2 * Rm ^ 2 - 2 * l * (l + 1) * X) / (2 * l + 1) ^ 2)
    (eSperp : Sperp = l * (l + 1) * (Rp ^ 2 + Rm ^ 2 + 2 * X) / (2 * (2 * l + 1) ^ 2))
    (ebzero : bzero = (l * Rm ^ 2 + (l + 1) * Rp ^ 2) / (3 * (2 * l + 1))) :
    (Spar + 2 * Sperp) / 3 = bzero := by
  subst ebzero eSperp eSpar eX
  field_simp
  ring

/-- For an s shell (l = 0), with Rp and Rm positive, the Cooper–Zare expression equals 2. -/
theorem cooper_zare_s_shell_eq_two (Rp Rm Dl : ℝ) (hRp : 0 < Rp) (hRm : 0 < Rm)
    (hne : (2 * 0 + 1) * (0 * Rm ^ 2 + (0 + 1) * Rp ^ 2) ≠ 0) :
    (0 * (0 - 1) * Rm ^ 2 + (0 + 1) * (0 + 2) * Rp ^ 2 - 6 * 0 * (0 + 1) * (Rp * Rm * cos Dl)) / ((2 * 0 + 1) * (0 * Rm ^ 2 + (0 + 1) * Rp ^ 2)) = 2 := by
  field_simp
  ring

/-- For a p shell (l = 1), with Rm = 1 and Rp = x > 0, the Cooper–Zare expression equals 2x(x − 2·cos Dl)/(1 + 2x²). -/
theorem cooper_zare_p_shell_formula (x Dl : ℝ) (hx : 0 < x) :
    (1 * (1 - 1) * 1 ^ 2 + (1 + 1) * (1 + 2) * x ^ 2 - 6 * 1 * (1 + 1) * (x * 1 * cos Dl)) / ((2 * 1 + 1) * (1 * 1 ^ 2 + (1 + 1) * x ^ 2)) = 2 * x * (x - 2 * cos Dl) / (1 + 2 * x ^ 2) := by
  field_simp
  ring

end TheCooperZareAsymmetryParameterIn
